import Mathlib

/-!
# Interplanar gaps and the potential step at an InAs/AlSb interface

At a coherent (001) interface As–In|Sb–Al between InAs and AlSb, the potential step (AlSb minus InAs) responds linearly to plane displacements along the normal, at zero electric displacement. The As, In, Sb and Al planes there move by w1, w2, w3, w4. Per unit opening, gaps change the step by g1 (As–In), −g1 (In–As), g2 (Sb–Al), −g2 (Al–Sb), g3 (In–Sb).

b1, b2, b3 are step changes read when a bulk In plane, the interfacial In plane or all AlSb moves by ur. Opening a gap by ur changes the step by fx (As–In) and fz (interfacial) as fitted, or by xv and −zr. Relaxation changes it by magnitude rr; tr and sr2 are the standard errors of rr and zr. The interfacial and As–In gaps actually change by dv and ev. Indium's Born charge number is cv·av², with in-plane lattice parameter av and constant cv.
-/

open Real

namespace InterplanarGapsAndThePotentialStep

/-- With all planes beyond the four held fixed, the sum of the gap contributions to the potential step equals a sum over the plane displacements w1 to w4. Their coefficients are −2·g1, g1 − g3, g3 − g2 and 2·g2. -/
theorem gap_sum_eq_plane_displacement_sum (g1 g2 g3 w1 w2 w3 w4 : ℝ) (hg1 : 0 < g1) (hg2 : 0 < g2) (hg3 : 0 < g3) :
    (-g1) * w1 + g1 * (w2 - w1) + g3 * (w3 - w2) + g2 * (w4 - w3) - g2 * (0 - w4) = (-2) * g1 * w1 + (g1 - g3) * w2 + (g3 - g2) * w3 + 2 * g2 * w4 := by
  ring

/-- For the fitted values fx and fz, the sum of the squared residuals of the three readings is 4/9 of the square of the closure misfit b2 + b3 − b1/2. -/
theorem fit_residual_sum_eq_closure_misfit_sq (b1 b2 b3 fx fz : ℝ) (efx : fx = (4 * b1 + b2 + b3) / 9)
    (efz : fz = (2 * b1 - 4 * b2 + 5 * b3) / 9) :
    (b1 - 2 * fx) ^ 2 + (b2 - fx + fz) ^ 2 + (b3 - fz) ^ 2 = 4 * (b2 + b3 - b1 / 2) ^ 2 / 9 := by
  subst efz efx
  ring

/-- The derivative of the logarithm of the Born charge number cv·av² with respect to av, multiplied by av, equals 2. -/
theorem born_charge_relative_sensitivity_to_lattice_parameter (av cv : ℝ) (hav : 0 < av) (hcv : 0 < cv) :
    av * deriv (fun av ↦ log (cv * av ^ 2)) av = 2 := by
  have hder : HasDerivAt (fun av ↦ log (cv * av ^ 2)) _ av :=
    (((hasDerivAt_id' _).fun_pow 2).const_mul cv).log (by positivity)
  rw [hder.deriv]
  field_simp
  ring

/-- For the gap change of magnitude ur·rr/zr, the squared error contributions from rr and zr in linear propagation add up to the square of this magnitude times the sum of the squared relative errors of rr and zr. -/
theorem gap_change_linear_error_propagation (rr zr tr sr2 ur : ℝ) (hrr : 0 < rr) (hzr : 0 < zr) (htr : 0 < tr) (hsr2 : 0 < sr2)
    (hur : 0 < ur) :
    (deriv (fun rr ↦ ur * rr / zr) rr * tr) ^ 2 + (deriv (fun zr ↦ ur * rr / zr) zr * sr2) ^ 2 = (ur * rr / zr) ^ 2 * ((tr / rr) ^ 2 + (sr2 / zr) ^ 2) := by
  have hder1 : HasDerivAt (fun rr ↦ ur * rr / zr) _ rr :=
    ((hasDerivAt_id' _).const_mul ur).div_const zr
  have hder2 : HasDerivAt (fun zr ↦ ur * rr / zr) _ zr :=
    (hasDerivAt_const _ (ur * rr)).fun_div (hasDerivAt_id' _) (by positivity)
  rw [hder1.deriv, hder2.deriv]
  field_simp
  ring

/-- If the neighbouring As–In gap also changes by ev, dividing the total step change by the response of the interfacial gap alone gives dv − xv·ev/zr instead of dv. -/
theorem inferred_gap_change_with_neighbour_gap_change (zr ur xv ev dv : ℝ) (hzr : 0 < zr) (hur : 0 < ur) (hxv : 0 < xv) (hev : 0 < ev)
    (hdv : 0 < dv) (hne : -zr ≠ 0) :
    ur * (((-zr) * dv + xv * ev) / ur) / (-zr) = dv + xv * ev / (-zr) := by
  field_simp
  ring

end InterplanarGapsAndThePotentialStep
